import Mathlib

/-!
# Pumping speed and compression power of a Roots blower with a backing pump

A Roots blower moves an ideal gas to a backing pump in steady state, with equal temperatures at the blower's inlet and outlet. Its rotors sweep the volume rate a, and the backing pump has speed v at the blower outlet. Gas returns through the blower at a rate proportional to the outlet pressure. K is the ratio of outlet to inlet pressure at zero throughput, so the return coefficient is a/K. The rates a, v and a/K do not depend on pressure. The throughput q is pressure times volume flow and is the same at inlet and outlet. The inlet speed is q divided by the inlet pressure; its ratio to a is the efficiency 1/(1 + x), with x = a/(K·v). For the compression power, the rotors work without friction or internal compression.
-/

open Real

namespace PumpingSpeedAndCompressionPowerOf

/-- The inlet speed whose reciprocal is the sum of the reciprocals of a and K·v equals a·K/(K + a/v). -/
theorem inlet_speed_from_reciprocal_sum (a v K : ℝ) (ha : 0 < a) (hv : 0 < v) (hK : 0 < K) :
    1 / (1 / a + 1 / (K * v)) = a * K / (K + a / v) := by
  field_simp

/-- The efficiency 1/(1 + x) equals 1 − x plus the exact remainder x²/(1 + x). -/
theorem efficiency_small_x_with_remainder (x : ℝ) (hx : 0 < x) :
    1 / (1 + x) = 1 - x + x ^ 2 / (1 + x) := by
  field_simp
  ring

/-- The efficiency 1/(1 + x) equals 1/x − 1/x² plus the exact remainder 1/(x²·(1 + x)). -/
theorem efficiency_large_x_with_remainder (x : ℝ) (hx : 0 < x) :
    1 / (1 + x) = 1 / x - 1 / x ^ 2 + 1 / (x ^ 2 * (1 + x)) := by
  field_simp
  ring

/-- The logarithmic slope of the inlet speed with respect to the swept rate a, at fixed v and K, equals the efficiency K/(K + a/v). -/
theorem log_slope_in_swept_rate_eq_efficiency (a v K : ℝ) (ha : 0 < a) (hv : 0 < v) (hK : 0 < K) :
    a * deriv (fun a ↦ log (a * K / (K + a / v))) a = K / (K + a / v) := by
  have hder : HasDerivAt (fun a ↦ log (a * K / (K + a / v))) _ a :=
    (((hasDerivAt_id' _).mul_const K).fun_div (((hasDerivAt_id' _).div_const v).const_add K) (by positivity)).log (by positivity)
  rw [hder.deriv]
  field_simp
  ring

/-- The logarithmic slope of the inlet speed with respect to the backing speed v, at fixed a and K, equals one minus the efficiency K/(K + a/v). -/
theorem log_slope_in_backing_speed_eq_one_sub_efficiency (a v K : ℝ) (ha : 0 < a) (hv : 0 < v) (hK : 0 < K) :
    v * deriv (fun v ↦ log (a * K / (K + a / v))) v = 1 - K / (K + a / v) := by
  have hder : HasDerivAt (fun v ↦ log (a * K / (K + a / v))) _ v :=
    ((hasDerivAt_const _ (a * K)).fun_div (((hasDerivAt_const _ a).fun_div (hasDerivAt_id' _) (by positivity)).const_add K) (by positivity)).log (by positivity)
  rw [hder.deriv]
  field_simp
  ring

/-- With outlet pressure q/v and inlet pressure q/a + q/(K·v), the compression power, a times the pressure rise, equals q·((a/v)·(1 − 1/K) − 1). -/
theorem compression_power_at_given_throughput (a v K q : ℝ) (ha : 0 < a) (hv : 0 < v) (hK : 0 < K) (hq : 0 < q) :
    a * (q / v - q / a - q / (K * v)) = q * (a / v * (1 - 1 / K) - 1) := by
  field_simp
  ring

/-- If the largest permitted compression power is K − 2 times the throughput, the formula for the ratio a/v at the power limit gives K, the ratio at which the efficiency is one half. -/
theorem power_limit_meets_half_efficiency_point (K : ℝ) (hK : 0 < K) (hne : K - 1 ≠ 0) :
    K / (K - 1) * (1 + (K - 2)) = K := by
  field_simp
  ring

end PumpingSpeedAndCompressionPowerOf
